import Mathlib

/-!
# Self-interaction shift of the carbon K edge of ethylene

Ethylene's carbon K edge is modelled as one singlet 1s → π* transition in the Tamm–Dancoff approximation, with frozen orbitals, a hydrogenic 1s core and no core–valence overlap. The functional mixes a fraction cs of exact exchange with 1 − cs of local-density (LDA) exchange, without correlation. Units are atomic.

Zs is the nuclear charge; ec and ea are the Hartree–Fock 1s and π* levels. Js is the electron–hole attraction, and Ds is the Hartree–Fock minus the LDA π* level. The LDA 1s self-interaction error is sg·Zs, where sg stands for 5/8 − (27/64)(6/π²)^(1/3). The functional's levels are ec + (1 − cs)·sg·Zs and ea − (1 − cs)·Ds; the excitation energy is their gap minus cs·Js. At distance r from the nucleus, the one-electron 1s density repels an electron with potential energy V(r) = (1 − (1 + Zs·r)·exp(−2·Zs·r))/r.
-/

open Real

namespace SelfInteractionShiftOfTheCarbon

/-- The excitation energy with exact-exchange fraction cs, minus the Hartree–Fock value ea − ec − Js, equals the core term −(1 − cs)·sg·Zs plus the valence term (1 − cs)·(Js − Ds). This algebraic identity is stated for positive values of all seven quantities. -/
theorem edge_shift_eq_core_term_plus_valence_term (Zs ea ec Js Ds sg cs : ℝ) (hZs : 0 < Zs) (hea : 0 < ea) (hec : 0 < ec) (hJs : 0 < Js)
    (hDs : 0 < Ds) (hsg : 0 < sg) (hcs : 0 < cs) :
    ea - (1 - cs) * Ds - (ec + (1 - cs) * sg * Zs) - cs * Js - (ea - ec - Js) = (-(1 - cs)) * sg * Zs + (1 - cs) * (Js - Ds) := by
  ring

/-- For positive r and Zs, the repulsion 1/r from a point charge minus the repulsion V(r) from the 1s density equals (1 + Zs·r)·exp(−2·Zs·r)/r. -/
theorem point_charge_repulsion_minus_1s_repulsion (r Zs : ℝ) (hr : 0 < r) (hZs : 0 < Zs) :
    1 / r - (1 - (1 + Zs * r) * exp ((-2) * Zs * r)) / r = (1 + Zs * r) * exp ((-2) * Zs * r) / r := by
  ring

end SelfInteractionShiftOfTheCarbon
